import Mathlib

/-!
# Solute profile after one float-zone pass with evaporation

A uniformly mixed molten zone of constant length L travels at constant speed v along a silicon rod of cross-section Ac and uniform solute (aluminium) concentration C₀. Solute evaporates irreversibly from the melt's free surface Af at E·CL per area and time, where CL is the melt concentration and E the evaporation coefficient. Solid and liquid have equal density, silicon does not evaporate, and solute does not diffuse in the solid.

The variable y = x/L is the distance x travelled from the head of the rod, in zone lengths. The constant k = Cs/CL is the segregation coefficient, with Cs the concentration in the freezing crystal. The constant q = E·Af/(v·Ac) is the dimensionless evaporation parameter. The theorems take k, q > 0. The symbol u denotes CL/C₀, given by the profile 1/(k+q) + (1 − 1/(k+q))·exp(−(k+q)y). The solute mass balance is du/dy = 1 − (k+q)u, starting from CL = C₀.
-/

open Real

namespace SoluteProfileAfterOneFloatZone

/-- For y > 0, the melt profile u = CL/C₀ satisfies the solute mass balance du/dy = 1 − (k+q)u: gain by melting minus losses by freezing and evaporation. -/
theorem melt_profile_satisfies_mass_balance (k q y u : ℝ) (hk : 0 < k) (hq : 0 < q) (hy : 0 < y)
    (eu : u = 1 / (k + q) + (1 - 1 / (k + q)) * exp ((-(k + q)) * y)) :
    deriv (fun y ↦ 1 / (k + q) + (1 - 1 / (k + q)) * exp ((-(k + q)) * y)) y = 1 - (k + q) * u := by
  subst eu
  have hder : HasDerivAt (fun y ↦ 1 / (k + q) + (1 - 1 / (k + q)) * exp ((-(k + q)) * y)) _ y :=
    (((hasDerivAt_id' _).const_mul (-(k + q))).exp.const_mul (1 - 1 / (k + q))).const_add (1 / (k + q))
  rw [hder.deriv]
  field_simp
  ring

/-- At the head of the rod, y = 0, the melt profile gives CL/C₀ = 1. -/
theorem melt_profile_starts_at_feed_concentration (k q : ℝ) (hk : 0 < k) (hq : 0 < q) :
    1 / (k + q) + (1 - 1 / (k + q)) * exp ((-(k + q)) * 0) = 1 := by
  norm_num

/-- For y > 0, the derivative with respect to y of the crystal profile Cs/C₀, which is k times the melt profile, equals k(1 − k − q)·exp(−(k+q)y). -/
theorem crystal_profile_slope (k q y : ℝ) (hk : 0 < k) (hq : 0 < q) (hy : 0 < y) :
    deriv (fun y ↦ k * (1 / (k + q) + (1 - 1 / (k + q)) * exp ((-(k + q)) * y))) y = k * (1 - k - q) * exp ((-(k + q)) * y) := by
  have hder : HasDerivAt (fun y ↦ k * (1 / (k + q) + (1 - 1 / (k + q)) * exp ((-(k + q)) * y))) _ y :=
    ((((hasDerivAt_id' _).const_mul (-(k + q))).exp.const_mul (1 - 1 / (k + q))).const_add (1 / (k + q))).const_mul k
  rw [hder.deriv]
  field_simp
  ring

end SoluteProfileAfterOneFloatZone
